import Mathlib

/-!
# Parapositronium: vacuum two-photon decay rate and the dipole term in a dielectric pore

Parapositronium in level n ¹S₀ decays into two photons at the lowest-order rate 4(σv)|ψ(0)|². Taken as known are Dirac's spin-averaged annihilation cross-section times velocity, σv = πα²ħ²/(m²c), and the vacuum contact density |ψ(0)|² = 1/(πn³a³), with Bohr radius a = 2ħ/(mcα). In the theorems, al is the fine-structure constant α, ms the electron mass m, hb is ħ, cs the speed of light c, and n the principal quantum number.

In an empty spherical pore of radius R within a uniform, instantaneously responding dielectric of relative permittivity ε (es), the pair's direction-averaged polarisation energy is −Ke²r²/(4πε₀R³) to leading order in the electron–positron separation r. Multipole ℓ ≥ 1 contributes to K the amount ℓ(2ℓ + 1)c_ℓ/6 times the mean of (s/R)^(2ℓ−2), where s is the centre-of-mass distance from the pore centre and c_ℓ = (ℓ + 1)(ε − 1)/[(ℓ + 1)ε + ℓ].
-/

open Real

namespace ParapositroniumVacuumTwoPhotonDecayRate

/-- Four times Dirac's σv = πα²ħ²/(m²c), multiplied by the vacuum contact density 1/(πn³a³) with a = 2ħ/(mcα), equals α⁵mc²/(2ħn³). -/
theorem lowest_order_two_photon_rate_in_vacuum (al ms hb cs n : ℝ) (hal : 0 < al) (hms : 0 < ms) (hhb : 0 < hb) (hcs : 0 < cs)
    (hn : 0 < n) :
    4 * (π * al ^ 2 * hb ^ 2 / (ms ^ 2 * cs)) / (π * n ^ 3 * (2 * hb / (ms * cs * al)) ^ 3) = al ^ 5 * ms * cs ^ 2 / (2 * hb * n ^ 3) := by
  field_simp
  ring

/-- For ℓ = 1, the term ℓ(2ℓ + 1)c_ℓ/6 of the polarisation coefficient K equals (ε − 1)/(2ε + 1). -/
theorem dipole_term_of_pore_polarisation_coefficient (es : ℝ) (hes : 0 < es) :
    1 * (2 * 1 + 1) * (1 + 1) * (es - 1) / ((1 + 1) * es + 1) / 6 = (es - 1) / (2 * es + 1) := by
  ring

end ParapositroniumVacuumTwoPhotonDecayRate
